import Mathlib

/-!
# Capacitance imbalance in a cross-coupled NMOS sense amplifier

Two identical cross-coupled NMOS transistors in saturation discharge nodes 1 and 2, each with current (b/2)·(overdrive)². Their common source falls at the constant rate Sr. Node capacitances are Ca and Cb, or Cm + k/2 and Cm − k/2 with mean Cm and imbalance k.

A node's overdrive is its voltage minus source and threshold voltages. For the linearization, u is the mean overdrive and d the voltage of node 1 minus that of node 2; q scales d and k together. In the linearized time course, this difference is D0 at time zero and Dt at time t, and tau is the e-folding time of regeneration.

For the conserved function F = Sr(v − u) − b·v³/(6Ca) + b·u³/(6Cb), u and v are the overdrives of nodes 1 and 2, fu and fv their time derivatives, and a1 and a2 their balance values.
-/

open Real

namespace CapacitanceImbalanceInACrossCoupled

/-- To first order in the node difference and the capacitance imbalance together, the rate of change of the node difference is a regeneration term b·u·d/Cm plus an imbalance term b·u²·k/(2Cm²). -/
theorem node_difference_rate_first_order (b u Cm d k : ℝ) (hb : 0 < b) (hu : 0 < u) (hCm : 0 < Cm) (hd : 0 < d) (hk : 0 < k)
    (hne : 2 * (Cm - 0 * k / 2) ≠ 0) (hne1 : 2 * (Cm + 0 * k / 2) ≠ 0) :
    deriv (fun q ↦ b * (u + q * d / 2) ^ 2 / (2 * (Cm - q * k / 2)) - b * (u - q * d / 2) ^ 2 / (2 * (Cm + q * k / 2))) 0 = b * u * d / Cm + b * u ^ 2 * k / (2 * Cm ^ 2) := by
  have hder : HasDerivAt (fun q ↦ b * (u + q * d / 2) ^ 2 / (2 * (Cm - q * k / 2)) - b * (u - q * d / 2) ^ 2 / (2 * (Cm + q * k / 2))) _ 0 :=
    (((((((hasDerivAt_id' _).mul_const d).div_const 2).const_add u).fun_pow 2).const_mul b).fun_div (((((hasDerivAt_id' _).mul_const k).div_const 2).const_sub Cm).const_mul 2) (by positivity)).fun_sub (((((((hasDerivAt_id' _).mul_const d).div_const 2).const_sub u).fun_pow 2).const_mul b).fun_div (((((hasDerivAt_id' _).mul_const k).div_const 2).const_add Cm).const_mul 2) (by positivity))
  rw [hder.deriv]
  grind

/-- The exponential time course of the node difference satisfies the linear latch equation: its time derivative is Dt/tau plus the constant drive Sr·k/Cm. -/
theorem node_difference_solves_linear_equation (Sr Cm k t tau D0 Dt : ℝ) (hSr : 0 < Sr) (hCm : 0 < Cm) (hk : 0 < k) (ht : 0 < t)
    (htau : 0 < tau) (hD0 : 0 < D0)
    (eDt : Dt = (D0 + Sr * tau * k / Cm) * exp (t / tau) - Sr * tau * k / Cm) :
    deriv (fun t ↦ (D0 + Sr * tau * k / Cm) * exp (t / tau) - Sr * tau * k / Cm) t = Dt / tau + Sr * k / Cm := by
  subst eDt
  have hder : HasDerivAt (fun t ↦ (D0 + Sr * tau * k / Cm) * exp (t / tau) - Sr * tau * k / Cm) _ t :=
    (((hasDerivAt_id' _).div_const tau).exp.const_mul (D0 + Sr * tau * k / Cm)).sub_const (Sr * tau * k / Cm)
  rw [hder.deriv]
  field_simp
  ring

/-- The partial derivatives of F, each multiplied by the rate of change of its overdrive, add up to zero. F therefore has zero rate of change along the motion of the latch. -/
theorem latch_function_conserved_along_motion (Sr b Ca Cb u v fu fv : ℝ) (hSr : 0 < Sr) (hb : 0 < b) (hCa : 0 < Ca) (hCb : 0 < Cb)
    (hu : 0 < u) (hv : 0 < v) (efu : fu = Sr - b * v ^ 2 / (2 * Ca))
    (efv : fv = Sr - b * u ^ 2 / (2 * Cb)) :
    deriv (fun u ↦ Sr * (v - u) - b * v ^ 3 / (6 * Ca) + b * u ^ 3 / (6 * Cb)) u * fu + deriv (fun v ↦ Sr * (v - u) - b * v ^ 3 / (6 * Ca) + b * u ^ 3 / (6 * Cb)) v * fv = 0 := by
  subst efv efu
  have hder1 : HasDerivAt (fun u ↦ Sr * (v - u) - b * v ^ 3 / (6 * Ca) + b * u ^ 3 / (6 * Cb)) _ u :=
    ((((hasDerivAt_id' _).const_sub v).const_mul Sr).sub_const (b * v ^ 3 / (6 * Ca))).fun_add ((((hasDerivAt_id' _).fun_pow 3).const_mul b).div_const (6 * Cb))
  have hder2 : HasDerivAt (fun v ↦ Sr * (v - u) - b * v ^ 3 / (6 * Ca) + b * u ^ 3 / (6 * Cb)) _ v :=
    ((((hasDerivAt_id' _).sub_const u).const_mul Sr).fun_sub ((((hasDerivAt_id' _).fun_pow 3).const_mul b).div_const (6 * Ca))).add_const (b * u ^ 3 / (6 * Cb))
  rw [hder1.deriv, hder2.deriv]
  ring

/-- At the balance overdrives a1 = √(2Cb·Sr/b) and a2 = √(2Ca·Sr/b), F equals two thirds of Sr times the difference a2 − a1. -/
theorem conserved_function_at_balance_point (Sr b Ca Cb a1 a2 : ℝ) (hSr : 0 < Sr) (hb : 0 < b) (hCa : 0 < Ca) (hCb : 0 < Cb)
    (ea1 : a1 = √(2 * Cb * Sr / b)) (ea2 : a2 = √(2 * Ca * Sr / b)) :
    Sr * (a2 - a1) - b * a2 ^ 3 / (6 * Ca) + b * a1 ^ 3 / (6 * Cb) = 2 * Sr * (a2 - a1) / 3 := by
  subst ea2 ea1
  grind

end CapacitanceImbalanceInACrossCoupled
